import Mathlib

/-!
# Conductance plateaus of a filament with a series resistance

A filament with n open, spin-degenerate channels of transmission one is in series with an ohmic lead of resistance s. The voltages across filament and lead add, so the cell has the conductance n·g/(1 + n·g·s), where g = 2e²/h is the conductance quantum.

Neighbouring plateaus differ by one channel. The drop in cell resistance from one plateau to the next, multiplied by g, is x, and nux is the channel number of the plateau before the drop, calculated from x.

The lead resistance is fitted to measured plateau currents and used to predict the current of a further plateau, at the same error-free voltage. There w is the true cell resistance on the further plateau, ep the relative gain error of the ammeter used throughout, and m the mean cell resistance of the fitted plateaus, weighted by the fourth power of the current. The gain error shifts the fitted lead resistance by −ep·m.
-/

open Real

namespace ConductancePlateausOfAFilamentWith

/-- When one channel is added to n channels, the conductance of the cell rises by g/((1 + n·g·s)(1 + (n + 1)·g·s)). -/
theorem conductance_step_for_one_added_channel (n g s : ℝ) (hn : 0 < n) (hg : 0 < g) (hs : 0 < s) :
    (n + 1) * g / (1 + (n + 1) * g * s) - n * g / (1 + n * g * s) = g / ((1 + n * g * s) * (1 + (n + 1) * g * s)) := by
  field_simp
  ring

/-- The derivative of the cell conductance with respect to the lead resistance s is minus the square of that conductance. -/
theorem deriv_conductance_wrt_lead_resistance (n g s : ℝ) (hn : 0 < n) (hg : 0 < g) (hs : 0 < s) :
    deriv (fun s ↦ n * g / (1 + n * g * s)) s = -(n * g / (1 + n * g * s)) ^ 2 := by
  have hder : HasDerivAt (fun s ↦ n * g / (1 + n * g * s)) _ s :=
    (hasDerivAt_const _ (n * g)).fun_div (((hasDerivAt_id' _).const_mul (n * g)).const_add 1) (by positivity)
  rw [hder.deriv]
  field_simp
  ring

/-- The derivative of the calculated channel number nux with respect to the scaled resistance drop x is −nux·(nux + 1)/((2·nux + 1)·x). -/
theorem deriv_channel_number_wrt_resistance_drop (x nux : ℝ) (hx : 0 < x) (hne : (2 * nux + 1) * x ≠ 0)
    (enux : nux = (√(1 + 4 / x) - 1) / 2) :
    deriv (fun x ↦ (√(1 + 4 / x) - 1) / 2) x = (-nux) * (nux + 1) / ((2 * nux + 1) * x) := by
  subst enux
  have hder : HasDerivAt (fun x ↦ (√(1 + 4 / x) - 1) / 2) _ x :=
    (((((hasDerivAt_const _ 4).fun_div (hasDerivAt_id' _) (by positivity)).const_add 1).sqrt (by positivity)).sub_const 1).div_const 2
  rw [hder.deriv]
  grind

/-- The reciprocal of the channel number n equals 1/6 plus the reciprocal of the substitute channel number 6n/(6 − n). -/
theorem reciprocal_channel_number_split_off_one_sixth (n : ℝ) (hn : 0 < n) (hne : 6 * n / (6 - n) ≠ 0) (hne1 : 6 - n ≠ 0) :
    1 / n = 1 / 6 + 1 / (6 * n / (6 - n)) := by
  field_simp
  ring

/-- The difference between the read and the predicted current, per unit voltage and without random errors, has the derivative (1 − m/w)/w with respect to the gain error ep at ep = 0. -/
theorem deriv_read_minus_predicted_current_wrt_gain_error (w m : ℝ) (hw : 0 < w) (hm : 0 < m) (hne : w - 0 * m ≠ 0) :
    deriv (fun ep ↦ (1 + ep) / w - 1 / (w - ep * m)) 0 = (1 - m / w) / w := by
  have hder : HasDerivAt (fun ep ↦ (1 + ep) / w - 1 / (w - ep * m)) _ 0 :=
    (((hasDerivAt_id' _).const_add 1).div_const w).fun_sub ((hasDerivAt_const _ 1).fun_div (((hasDerivAt_id' _).mul_const m).const_sub w) (by positivity))
  rw [hder.deriv]
  ring

end ConductancePlateausOfAFilamentWith
